import Mathlib

/-!
# Chlorine uptake along a silicon channel during a rectangular pulse

A rectangular Cl₂ pulse of inlet density n₀ and duration t_p, carried in argon at constant velocity u, enters a channel of length L with initially bare silicon surfaces. Density is uniform over the cross-section, without axial diffusion. Cl₂ is lost only by irreversible uptake, at the rate b·n·(1 − θ) per surface area, where n is the local Cl₂ density and θ the coverage; saturation takes N molecules per area. With a the surface area per gas volume, xi = a·b·z/u is the scaled distance z from the inlet, and tau = b·n₀·t′/N the scaled time t′ since the front reached that position. cgas = n/n₀ is the relative gas density and vac = 1 − θ the bare fraction. X = a·b·L/u is xi at the outlet, and T = b·n₀·t_p/N is tau at the pulse end.
-/

open Real

namespace ChlorineUptakeAlongASiliconChannel

/-- The derivative of the potential log(exp xi + exp tau − 1) with respect to the scaled time tau is the relative gas density exp tau / (exp xi + exp tau − 1). -/
theorem deriv_potential_tau_eq_gas_density (xi tau cgas : ℝ) (hxi : 0 < xi) (htau : 0 < tau) (hne : exp xi + exp tau - 1 ≠ 0)
    (ecgas : cgas = exp tau / (exp xi + exp tau - 1)) :
    deriv (fun tau ↦ log (exp xi + exp tau - 1)) tau = cgas := by
  subst ecgas
  have hder : HasDerivAt (fun tau ↦ log (exp xi + exp tau - 1)) _ tau :=
    (((hasDerivAt_id' _).exp.const_add (exp xi)).sub_const 1).log hne
  rw [hder.deriv]
  ring

/-- The derivative of the same potential with respect to the scaled distance xi is the bare surface fraction exp xi / (exp xi + exp tau − 1). -/
theorem deriv_potential_xi_eq_bare_fraction (xi tau vac : ℝ) (hxi : 0 < xi) (htau : 0 < tau) (hne : exp xi + exp tau - 1 ≠ 0)
    (evac : vac = exp xi / (exp xi + exp tau - 1)) :
    deriv (fun xi ↦ log (exp xi + exp tau - 1)) xi = vac := by
  subst evac
  have hder : HasDerivAt (fun xi ↦ log (exp xi + exp tau - 1)) _ xi :=
    (((hasDerivAt_id' _).exp.add_const (exp tau)).sub_const 1).log hne
  rw [hder.deriv]
  ring

/-- The given relative gas density satisfies the scaled Cl₂ balance: its derivative with respect to xi is minus the product of gas density and bare fraction. -/
theorem gas_density_satisfies_balance (xi tau cgas vac : ℝ) (hxi : 0 < xi) (htau : 0 < tau) (hne : exp xi + exp tau - 1 ≠ 0)
    (ecgas : cgas = exp tau / (exp xi + exp tau - 1))
    (evac : vac = exp xi / (exp xi + exp tau - 1)) :
    deriv (fun xi ↦ exp tau / (exp xi + exp tau - 1)) xi = (-cgas) * vac := by
  subst evac ecgas
  have hder : HasDerivAt (fun xi ↦ exp tau / (exp xi + exp tau - 1)) _ xi :=
    (hasDerivAt_const _ (exp tau)).fun_div (((hasDerivAt_id' _).exp.add_const (exp tau)).sub_const 1) hne
  rw [hder.deriv]
  field_simp
  ring

/-- The given bare fraction satisfies the scaled site equation: its derivative with respect to tau is minus the product of gas density and bare fraction. -/
theorem bare_fraction_satisfies_site_equation (xi tau cgas vac : ℝ) (hxi : 0 < xi) (htau : 0 < tau) (hne : exp xi + exp tau - 1 ≠ 0)
    (ecgas : cgas = exp tau / (exp xi + exp tau - 1))
    (evac : vac = exp xi / (exp xi + exp tau - 1)) :
    deriv (fun tau ↦ exp xi / (exp xi + exp tau - 1)) tau = (-cgas) * vac := by
  subst evac ecgas
  have hder : HasDerivAt (fun tau ↦ exp xi / (exp xi + exp tau - 1)) _ tau :=
    (hasDerivAt_const _ (exp xi)).fun_div (((hasDerivAt_id' _).exp.const_add (exp xi)).sub_const 1) hne
  rw [hder.deriv]
  field_simp
  ring

/-- At the inlet, xi = 0, the formula for the relative gas density gives 1 at every scaled time tau > 0. -/
theorem gas_density_at_inlet_eq_one (tau : ℝ) (htau : 0 < tau) (hne : exp 0 + exp tau - 1 ≠ 0) :
    exp tau / (exp 0 + exp tau - 1) = 1 := by
  norm_num

/-- When the front arrives, tau = 0, the formula for the bare fraction gives 1 at every scaled distance xi > 0. -/
theorem bare_fraction_at_front_arrival_eq_one (xi : ℝ) (hxi : 0 < xi) (hne : exp xi + exp 0 - 1 ≠ 0) :
    exp xi / (exp xi + exp 0 - 1) = 1 := by
  norm_num

/-- The ratio of outlet to inlet coverage at the pulse end is exp T / (exp X + exp T − 1). Its derivative with respect to the inlet exposure T at fixed loading X is exp T · (exp X − 1) / (exp X + exp T − 1)². -/
theorem deriv_coverage_ratio_wrt_exposure (X T : ℝ) (hX : 0 < X) (hT : 0 < T) (hne : exp X + exp T - 1 ≠ 0)
    (hne1 : (exp X + exp T - 1) ^ 2 ≠ 0) :
    deriv (fun T ↦ exp T / (exp X + exp T - 1)) T = exp T * (exp X - 1) / (exp X + exp T - 1) ^ 2 := by
  have hder : HasDerivAt (fun T ↦ exp T / (exp X + exp T - 1)) _ T :=
    (hasDerivAt_id' _).exp.fun_div (((hasDerivAt_id' _).exp.const_add (exp X)).sub_const 1) hne
  rw [hder.deriv]
  ring

end ChlorineUptakeAlongASiliconChannel
